import Mathlib

/-!
# Critical power of a spin Hall channel shunted by a magnetic layer

A spin Hall channel (resistivity rH, thickness dH) lies beneath a magnetic layer (resistivity rF, thickness dF). Both are ohmic and share one in-plane electric field, so the current divides according to the sheet conductances dH/rH and dF/rF. The magnet receives a spin current density et·sg times the field, where sg is the spin Hall conductivity and et the spin transmission. Js is the critical spin current density, in charge units, that destabilises the magnet, so the critical field is Js/(et·sg). The critical Joule power per area is Psym = (Js/(et·sg))²·(dH/rH + dF/rF). Its part dissipated in the magnet, the shunting floor, is PFsym = (Js/(et·sg))²·dF/rF. The sheet conductances are equal at the crossover resistivity rstar = rF·dH/dF. All these quantities are positive. When rH varies, sg, et, Js, rF, dH and dF stay fixed.
-/

open Real

namespace CriticalPowerOfASpinHall

/-- The derivative of the critical power per area with respect to the channel resistivity rH is −(Js/(et·sg))²·dH/rH². -/
theorem critical_power_deriv_channel_resistivity (rH rF dH dF Js et sg : ℝ) (hrH : 0 < rH) (hrF : 0 < rF) (hdH : 0 < dH) (hdF : 0 < dF)
    (hJs : 0 < Js) (het : 0 < et) (hsg : 0 < sg) :
    deriv (fun rH ↦ (Js / (et * sg)) ^ 2 * (dH / rH + dF / rF)) rH = (-(Js / (et * sg)) ^ 2) * dH / rH ^ 2 := by
  have hder : HasDerivAt (fun rH ↦ (Js / (et * sg)) ^ 2 * (dH / rH + dF / rF)) _ rH :=
    (((hasDerivAt_const _ dH).fun_div (hasDerivAt_id' _) (by positivity)).add_const (dF / rF)).const_mul ((Js / (et * sg)) ^ 2)
  rw [hder.deriv]
  ring

/-- The critical power per area equals the shunting floor times 1 + rstar/rH. -/
theorem critical_power_eq_floor_mul_one_add_crossover_ratio (rH rF dH dF Js et sg PFsym Psym rstar : ℝ) (hrH : 0 < rH) (hrF : 0 < rF) (hdH : 0 < dH)
    (hdF : 0 < dF) (hJs : 0 < Js) (het : 0 < et) (hsg : 0 < sg)
    (ePFsym : PFsym = (Js / (et * sg)) ^ 2 * dF / rF)
    (ePsym : Psym = (Js / (et * sg)) ^ 2 * (dH / rH + dF / rF))
    (erstar : rstar = rF * dH / dF) :
    Psym = PFsym * (1 + rstar / rH) := by
  subst erstar ePsym ePFsym
  field_simp
  ring

/-- The logarithmic slope of the critical power against the channel resistivity, (rH/Psym)·dPsym/drH, equals −rstar/(rH + rstar). -/
theorem critical_power_logarithmic_slope (rH rF dH dF Js et sg Psym rstar : ℝ) (hrH : 0 < rH) (hrF : 0 < rF) (hdH : 0 < dH)
    (hdF : 0 < dF) (hJs : 0 < Js) (het : 0 < et) (hsg : 0 < sg)
    (ePsym : Psym = (Js / (et * sg)) ^ 2 * (dH / rH + dF / rF))
    (erstar : rstar = rF * dH / dF) :
    rH * deriv (fun rH ↦ (Js / (et * sg)) ^ 2 * (dH / rH + dF / rF)) rH / Psym = (-rstar) / (rH + rstar) := by
  subst erstar ePsym
  have hder : HasDerivAt (fun rH ↦ (Js / (et * sg)) ^ 2 * (dH / rH + dF / rF)) _ rH :=
    (((hasDerivAt_const _ dH).fun_div (hasDerivAt_id' _) (by positivity)).add_const (dF / rF)).const_mul ((Js / (et * sg)) ^ 2)
  rw [hder.deriv]
  field_simp
  ring

/-- The fraction rstar/(rH + rstar) equals the channel's share of the total sheet conductance, which is its share of the current. -/
theorem crossover_fraction_eq_channel_conductance_share (rH rF dH dF rstar : ℝ) (hrH : 0 < rH) (hrF : 0 < rF) (hdH : 0 < dH) (hdF : 0 < dF)
    (erstar : rstar = rF * dH / dF) :
    rstar / (rH + rstar) = dH / rH / (dH / rH + dF / rF) := by
  subst erstar
  field_simp
  ring

/-- The critical power per area equals the channel's own dissipation per area, (Js/(et·θ))²·rH·dH with spin Hall ratio θ = sg·rH, times the shunting factor 1 + rH/rstar. -/
theorem critical_power_eq_channel_dissipation_mul_shunting_factor (rH rF dH dF Js et sg Psym rstar : ℝ) (hrH : 0 < rH) (hrF : 0 < rF) (hdH : 0 < dH)
    (hdF : 0 < dF) (hJs : 0 < Js) (het : 0 < et) (hsg : 0 < sg)
    (ePsym : Psym = (Js / (et * sg)) ^ 2 * (dH / rH + dF / rF))
    (erstar : rstar = rF * dH / dF) :
    Psym = (Js / (et * sg * rH)) ^ 2 * rH * dH * (1 + rH / rstar) := by
  subst erstar ePsym
  field_simp

end CriticalPowerOfASpinHall
